import Mathlib

/-!
# Traces of the isotropic stiffness tensor

The Voigt average replaces a trigonal crystal such as sapphire by an isotropic, linearly elastic body whose stiffness tensor has the same two traces, Cᵢᵢⱼⱼ and Cᵢⱼᵢⱼ (repeated indices are summed). The theorems evaluate these traces for the isotropic body. Kb is its bulk modulus and Gb its shear modulus, both positive. Its stiffness constants are C₁₁ = C₃₃ = Kb + 4Gb/3, C₁₂ = C₁₃ = Kb − 2Gb/3 and C₄₄ = Gb. They are inserted in the trigonal expressions Cᵢᵢⱼⱼ = 2C₁₁ + C₃₃ + 2C₁₂ + 4C₁₃ and Cᵢⱼᵢⱼ = 3C₁₁ − C₁₂ + C₃₃ + 4C₄₄, the second of which uses C₆₆ = (C₁₁ − C₁₂)/2.
-/

open Real

namespace TracesOfTheIsotropicStiffnessTensor

/-- For the isotropic body, the trace Cᵢᵢⱼⱼ, which is 3C₁₁ + 6C₁₂, equals nine times the bulk modulus. -/
theorem isotropic_trace_iijj_eq_nine_bulk_modulus (Kb Gb : ℝ) (hKb : 0 < Kb) (hGb : 0 < Gb) :
    3 * (Kb + 4 * Gb / 3) + 6 * (Kb - 2 * Gb / 3) = 9 * Kb := by
  ring

/-- For the isotropic body, the trace Cᵢⱼᵢⱼ, which is 4C₁₁ − C₁₂ + 4C₄₄, equals three times the bulk modulus plus ten times the shear modulus. -/
theorem isotropic_trace_ijij_eq_three_bulk_add_ten_shear (Kb Gb : ℝ) (hKb : 0 < Kb) (hGb : 0 < Gb) :
    4 * (Kb + 4 * Gb / 3) - (Kb - 2 * Gb / 3) + 4 * Gb = 3 * Kb + 10 * Gb := by
  ring

end TracesOfTheIsotropicStiffnessTensor
